import Mathlib

/-!
# Misfit dislocation spacing at a CoFe/MgO interface

A bcc electrode (CoFe) lies on a rock-salt barrier (MgO), with electrode (110) planes facing barrier (200) planes. Each misfit dislocation is assumed to end one plane, while all other planes continue across the interface. For relaxed plane spacings u (electrode) and v (barrier), counting planes gives the mean distance between dislocations along barrier [100] as D = uv/|v − u|.

When the electrode has the finer planes, y = v − u > 0 is the spacing difference and q = (v − u)/u is the misfit, so v = u + y = u(1 + q). An incompletely relaxed electrode on a relaxed barrier keeps the in-plane strain q(1 − x), where x is the relaxed fraction (0 for coherent, 1 for fully relaxed). Lean's log acts on the absolute value, so log(uv/(v − u)) is ln D.
-/

open Real

namespace MisfitDislocationSpacingAtACofe

/-- The dislocation spacing D = u(u + y)/y equals the square of the mean plane spacing u + y/2 divided by the spacing difference y, minus y/4. -/
theorem dislocation_spacing_from_mean_plane_spacing (u y : ℝ) (hu : 0 < u) (hy : 0 < y) :
    u * (u + y) / y = (u + y / 2) ^ 2 / y - y / 4 := by
  field_simp
  ring

/-- The estimate (u + y)²/y, which uses the barrier plane spacing in place of the mean, exceeds D by exactly one barrier plane spacing u + y. -/
theorem barrier_estimate_exceeds_by_one_barrier_spacing (u y : ℝ) (hu : 0 < u) (hy : 0 < y) :
    (u + y) ^ 2 / y - u * (u + y) / y = u + y := by
  field_simp
  ring

/-- The estimate u²/y, which uses the electrode plane spacing in place of the mean, falls short of D by exactly one electrode plane spacing u. -/
theorem electrode_estimate_falls_short_by_one_electrode_spacing (u y : ℝ) (hu : 0 < u) (hy : 0 < y) :
    u * (u + y) / y - u ^ 2 / y = u := by
  field_simp
  ring

/-- For unequal plane spacings and fixed barrier spacing v, the logarithmic derivative of the dislocation spacing with respect to the electrode spacing is ∂ln D/∂ln u = v/(v − u). -/
theorem log_derivative_in_electrode_spacing (u v : ℝ) (hu : 0 < u) (hv : 0 < v) (hne : v - u ≠ 0) :
    u * deriv (fun u ↦ log (u * v / (v - u))) u = v / (v - u) := by
  have hder : HasDerivAt (fun u ↦ log (u * v / (v - u))) _ u :=
    (((hasDerivAt_id' _).mul_const v).fun_div ((hasDerivAt_id' _).const_sub v) hne).log (by positivity)
  rw [hder.deriv]
  field_simp
  ring

/-- For unequal plane spacings and fixed electrode spacing u, the logarithmic derivative of the dislocation spacing with respect to the barrier spacing is ∂ln D/∂ln v = −u/(v − u). -/
theorem log_derivative_in_barrier_spacing (u v : ℝ) (hu : 0 < u) (hv : 0 < v) (hne : v - u ≠ 0) :
    v * deriv (fun v ↦ log (u * v / (v - u))) v = (-u) / (v - u) := by
  have hder : HasDerivAt (fun v ↦ log (u * v / (v - u))) _ v :=
    (((hasDerivAt_id' _).const_mul u).fun_div ((hasDerivAt_id' _).sub_const u) hne).log (by positivity)
  rw [hder.deriv]
  field_simp
  ring

/-- For a relaxed fraction x > 0, the plane-counting formula with strained electrode spacing u(1 + q(1 − x)) and barrier spacing u(1 + q) gives the fully relaxed dislocation spacing D = u(1 + q)/q times the factor (1 + q(1 − x))/x. -/
theorem dislocation_spacing_at_incomplete_relaxation (u q x : ℝ) (hu : 0 < u) (hq : 0 < q) (hx : 0 < x)
    (hne : u * (1 + q) - u * (1 + q * (1 - x)) ≠ 0) :
    u * (1 + q * (1 - x)) * u * (1 + q) / (u * (1 + q) - u * (1 + q * (1 - x))) = u * (1 + q) / q * (1 + q * (1 - x)) / x := by
  grind

/-- The factor (1 + q(1 − x))/x, by which incomplete relaxation multiplies the dislocation spacing, equals the term (1 + q)/x, inversely proportional to the relaxed fraction, minus the misfit q. -/
theorem relaxation_factor_as_inverse_term_minus_misfit (q x : ℝ) (hq : 0 < q) (hx : 0 < x) :
    (1 + q * (1 - x)) / x = (1 + q) / x - q := by
  field_simp
  ring

end MisfitDislocationSpacingAtACofe
